import Mathlib

/-!
# Steady-state etching of silicon by HCl with recombination

HCl adsorbs dissociatively on a dilute silicon surface. Hydrogen leaves as H₂, chlorine leaves as SiCl₂, and randomly mixed H and Cl also recombine and leave as HCl. Desorbed products do not return, and the rate constants do not depend on coverage.

All rates are per surface site and unit time, at fixed temperature. A is the adsorption rate in HCl molecules. With θ_H and θ_Cl the fractions of sites holding H and Cl, HCl molecules form at the rate r·θ_H·θ_Cl, hydrogen leaves at p·θ_H and chlorine leaves as SiCl₂ at q·θ_Cl. In the first theorem these last two rates count H₂ and SiCl₂ molecules; in the second they count H and Cl atoms. Es is the steady-state silicon removal rate in Si atoms, and ns = d ln Es/d ln A, at fixed p, q and r, is its local order in the HCl supply.
-/

open Real

namespace SteadyStateEtchingOfSiliconBy

/-- If the atom-counting removal constants in the etch rate law are written as 2p and 2q, with p and q counting H₂ and SiCl₂ molecules, the law becomes (pq/r)·(√(1 + Ar/(pq)) − 1). -/
theorem etch_rate_atom_to_molecule_constants (A p q r : ℝ) (hA : 0 < A) (hp : 0 < p) (hq : 0 < q) (hr : 0 < r) :
    2 * p * (2 * q) / (4 * r) * (√(1 + 4 * A * r / (2 * p * (2 * q))) - 1) = p * q / r * (√(1 + A * r / (p * q)) - 1) := by
  ring

/-- The derivative of ln Es with respect to ln q, with A, p and r held fixed, equals 1 − ns. Here Es is given by the steady-state etch rate law. -/
theorem dlog_etch_rate_dlog_chlorine_removal_eq_one_sub_order (A p q r Es ns : ℝ) (hA : 0 < A) (hp : 0 < p) (hq : 0 < q) (hr : 0 < r) (hne : Es ≠ 0)
    (eEs : Es = p * q / (4 * r) * (√(1 + 4 * A * r / (p * q)) - 1))
    (ens : ns = A * deriv (fun A ↦ p * q / (4 * r) * (√(1 + 4 * A * r / (p * q)) - 1)) A / Es) :
    q * deriv (fun q ↦ p * q / (4 * r) * (√(1 + 4 * A * r / (p * q)) - 1)) q / Es = 1 - ns := by
  subst ens eEs
  have hder1 : HasDerivAt (fun q ↦ p * q / (4 * r) * (√(1 + 4 * A * r / (p * q)) - 1)) _ q :=
    (((hasDerivAt_id' _).const_mul p).div_const (4 * r)).fun_mul (((((hasDerivAt_const _ (4 * A * r)).fun_div ((hasDerivAt_id' _).const_mul p) (by positivity)).const_add 1).sqrt (by positivity)).sub_const 1)
  have hder2 : HasDerivAt (fun A ↦ p * q / (4 * r) * (√(1 + 4 * A * r / (p * q)) - 1)) _ A :=
    (((((((hasDerivAt_id' _).const_mul 4).mul_const r).div_const (p * q)).const_add 1).sqrt (by positivity)).sub_const 1).const_mul (p * q / (4 * r))
  rw [hder1.deriv, hder2.deriv]
  grind

end SteadyStateEtchingOfSiliconBy
